import Mathlib

/-!
# Crossover notch of a push-pull stage: transfer curve and third harmonic

A push-pull stage is modelled as memoryless, with output current f continuous and odd in the input voltage x. Under drive A cos θ, its fundamental amplitude is assumed to be g = Gwa(1 − d/r), where G is the limiting transconductance, w the notch width (a voltage), d the notch depth (0 < d ≤ 1), a = A/w and r = √(1+a²).

The current is recovered by f(x) = ½ d/dx{x∫g(x cos u) du}, with u from 0 to π/2. With s = x/w, this integral equals Gw(s − d arctan s); fn denotes the normalized current f/(Gw).

The ratio of third harmonic to fundamental is H = a²d(r+3)/[3(1+r)³(r−d)]; √(1+0) is r at zero drive. With z = r + 1, H is stationary where z³ − 12z + 8(1+d) = 0. These relations are taken as given.
-/

open Real

namespace CrossoverNotchOfAPushPull

/-- For s > 0 and d > 0, half the derivative of s(s − d arctan s) with respect to s equals the normalized current fn = s − (d/2)[arctan s + s/(1+s²)]. -/
theorem normalized_current_from_inversion_derivative (s d fn : ℝ) (hs : 0 < s) (hd : 0 < d)
    (efn : fn = s - d / 2 * (arctan s + s / (1 + s ^ 2))) :
    deriv (fun s ↦ s * (s - d * arctan s)) s / 2 = fn := by
  subst efn
  have hder : HasDerivAt (fun s ↦ s * (s - d * arctan s)) _ s :=
    (hasDerivAt_id' _).fun_mul ((hasDerivAt_id' _).fun_sub ((hasDerivAt_id' _).arctan.const_mul d))
  rw [hder.deriv]
  ring

/-- For a positive notch depth d ≠ 1, the factor d(r+3)/[3(1+r)³(r−d)] that multiplies a² in the third-harmonic ratio takes the value d/[6(1−d)] at zero drive. -/
theorem third_harmonic_coefficient_at_zero_drive (d : ℝ) (hd : 0 < d) (hne : 3 * (1 + √(1 + 0)) ^ 3 * (√(1 + 0) - d) ≠ 0)
    (hne1 : 6 * (1 - d) ≠ 0) :
    d * (√(1 + 0) + 3) / (3 * (1 + √(1 + 0)) ^ 3 * (√(1 + 0) - d)) = d / (6 * (1 - d)) := by
  field_simp
  ring

/-- The cubic z³ − 12z + 8(1+d) in the stationarity condition of the third-harmonic ratio equals (z−2)²(z+4) − 8(1−d). -/
theorem stationarity_cubic_in_deep_notch_form (z d : ℝ) (hz : 0 < z) (hd : 0 < d) :
    (z - 2) ^ 2 * (z + 4) - 8 * (1 - d) = z ^ 3 - 12 * z + 8 * (1 + d) := by
  ring

end CrossoverNotchOfAPushPull
